import Mathlib

/-!
# Recursion coefficients of a two-band spectrum

A tight-binding Hamiltonian with two bands separated by a gap is written as a chain with site energies aₙ and hoppings bₙ between sites n−1 and n. Deep in the chain, Pₙ² − R = 4bₙ²(z − xₙ₋₁)(z − xₙ) is assumed, where z is the energy, R the product of the differences between z and each of the four band edges, Pₙ a quadratic in z with leading term z², and xₙ an energy in the gap.

pp, rr and bb stand for Pₙ, √R and bₙ²; y0 and y1 for xₙ₋₁ and xₙ. A0 and A1 are aₙ and aₙ₊₁; B0, B1 and B2 are bₙ, bₙ₊₁ and bₙ₊₂; X0 and X1 are xₙ and xₙ₊₁; P1 is Pₙ₊₁; S is half the sum of the band edges.
-/

open Real

namespace RecursionCoefficientsOfATwoBand

/-- The Green function at the first site of the chain that begins at level n, (Pₙ − √R)/(2bₙ²(z − xₙ₋₁)), has the reciprocal (Pₙ + √R)/(2(z − xₙ)). -/
theorem reciprocal_of_chain_green_function (z pp rr y0 y1 bb : ℝ) (hpp : 0 < pp) (hrr : 0 < rr) (hy0 : 0 < y0) (hy1 : 0 < y1)
    (hne : 4 * (z - y0) * (z - y1) ≠ 0) (hne1 : (pp - rr) / (2 * bb * (z - y0)) ≠ 0)
    (hne2 : 2 * bb * (z - y0) ≠ 0) (hne3 : 2 * (z - y1) ≠ 0)
    (ebb : bb = (pp ^ 2 - rr ^ 2) / (4 * (z - y0) * (z - y1))) :
    1 / ((pp - rr) / (2 * bb * (z - y0))) = (pp + rr) / (2 * (z - y1)) := by
  subst ebb
  grind

/-- With S computed from the coefficients of two successive levels with different site energies, the quadratic Pₙ₊₁ = (z − aₙ)(z − xₙ) + bₙ₊₁² − bₙ² also equals (z − aₙ₊₁)(z − xₙ₊₁) + bₙ₊₁² − bₙ₊₂². -/
theorem quadratic_from_level_n_eq_from_next_level (z A0 B0 B1 A1 B2 S X0 P1 X1 : ℝ) (hne : A1 - A0 ≠ 0)
    (eS : S = A0 + A1 + (B2 ^ 2 - B0 ^ 2) / (A1 - A0)) (eX0 : X0 = S - A0)
    (eP1 : P1 = (z - A0) * (z - X0) + B1 ^ 2 - B0 ^ 2) (eX1 : X1 = S - A1) :
    P1 = (z - A1) * (z - X1) + B1 ^ 2 - B2 ^ 2 := by
  subst eX1 eP1 eX0 eS
  field_simp
  ring

end RecursionCoefficientsOfATwoBand
